import Mathlib

/-!
# Second-order response of a torsional barrier term to stiffness and number of wells

In a multistructural model of the partition function of 1-butanol, the hydroxyl torsion is uncoupled and has M evenly spaced wells of equal energy, force constant K and a cosine potential of barrier height W = 2K/M². At temperature T, its reduced barrier is x = W/(2k_BT) = K/(M²k_BT), which is positive. The classical configuration integral contributes the barrier term h(x) = ln I₀(x) − x to the logarithm of the partition function, where I₀ is a modified Bessel function. The expansion of h to second order, −x + x²/4, is taken as a premise. In both theorems, x is the reduced barrier before a parameter is changed. Doubling K turns x into 2x; going from M = 3 to M = 2 at fixed K turns x into 9x/4.
-/

open Real

namespace SecondOrderResponseOfATorsional

/-- When doubling the torsional force constant takes the reduced barrier from x to 2x, the second-order barrier term −x + x²/4 changes by −x + 3x²/4. -/
theorem second_order_barrier_term_change_for_doubled_stiffness (x : ℝ) (hx : 0 < x) :
    (-2) * x + (2 * x) ^ 2 / 4 - ((-x) + x ^ 2 / 4) = (-x) + 3 * x ^ 2 / 4 := by
  ring

/-- When going from three wells to two at fixed force constant takes the reduced barrier from x to 9x/4, the second-order barrier term −x + x²/4 changes by −5x/4 + 65x²/64. -/
theorem second_order_barrier_term_change_from_three_to_two_wells (x : ℝ) (hx : 0 < x) :
    (-9) * x / 4 + (9 * x / 4) ^ 2 / 4 - ((-x) + x ^ 2 / 4) = (-5) * x / 4 + 65 * x ^ 2 / 64 := by
  ring

end SecondOrderResponseOfATorsional
